import Mathlib

/-!
# Stability determinant and mean-field occupation of a ternary regular solution

A liquid of three components has mole fractions x1, x2, x3, with x1 = 1 − x2 − x3; th is RT. In the regular-solution model, the molar Gibbs energy of mixing is th·Σ xi ln xi + S, where S = W12·x1·x2 + W13·x1·x3 + W23·x2·x3 with constant W12, W13, W23. Its second derivatives with respect to x2 and x3 are g22, g23 and g33. Del is 1 − 2S/th + KW·x1·x2·x3/th², with KW = 2(W12·W13 + W12·W23 + W13·W23) − W12² − W13² − W23².

In the lattice picture, each site has z neighbours, occupied at random. The pair energies per mole of pairs are u11, u12 and so on, and L12 and L13 are the exchange energies z(u1j − (u11 + ujj)/2). For Boltzmann occupation, h1, h2, h3 are the molar site energies minus the reservoir potentials, Z is the sum of the factors exp(−hi/th), and p1, p2 are occupation probabilities.
-/

open Real

namespace StabilityDeterminantAndMeanFieldOccupation

/-- For the regular solution, the determinant g22·g33 − g23² equals th²·Del/(x1·x2·x3). -/
theorem gibbs_hessian_det_eq_stability_function (x2 x3 th W12 W13 W23 KW x1 S Del g22 g23 g33 : ℝ) (hx2 : 0 < x2) (hx3 : 0 < x3)
    (hth : 0 < th) (hne : x1 ≠ 0) (hne1 : x1 * x2 * x3 ≠ 0)
    (eKW : KW = 2 * (W12 * W13 + W12 * W23 + W13 * W23) - W12 ^ 2 - W13 ^ 2 - W23 ^ 2)
    (ex1 : x1 = 1 - x2 - x3) (eS : S = W12 * x1 * x2 + W13 * x1 * x3 + W23 * x2 * x3)
    (eDel : Del = 1 - 2 * S / th + KW * x1 * x2 * x3 / th ^ 2)
    (eg22 : g22 = th * (1 / x1 + 1 / x2) - 2 * W12) (eg23 : g23 = th / x1 + W23 - W12 - W13)
    (eg33 : g33 = th * (1 / x1 + 1 / x3) - 2 * W13) :
    g22 * g33 - g23 ^ 2 = th ^ 2 * Del / (x1 * x2 * x3) := by
  subst eg33 eg23 eg22 eDel eS ex1 eKW
  field_simp
  ring

/-- The energy of placing an atom of component 1 on a site is L12·x2 + L13·x3, plus a constant of that component and half the composition average of the like-pair energies times z. -/
theorem site_energy_eq_exchange_energies_add_self_terms (x2 x3 z u11 u22 u33 u12 u13 L12 L13 x1 : ℝ) (hx2 : 0 < x2) (hx3 : 0 < x3) (hz : 0 < z)
    (eL12 : L12 = z * (u12 - (u11 + u22) / 2)) (eL13 : L13 = z * (u13 - (u11 + u33) / 2))
    (ex1 : x1 = 1 - x2 - x3) :
    z * (u11 * x1 + u12 * x2 + u13 * x3) = L12 * x2 + L13 * x3 + z * u11 / 2 + z * (u11 * x1 + u22 * x2 + u33 * x3) / 2 := by
  subst ex1 eL13 eL12
  ring

/-- The derivative of the Boltzmann occupation p1 with respect to its own energy h1 is −(p1 − p1²)/th. -/
theorem deriv_occupation_wrt_own_energy (th h1 h2 h3 Z p1 : ℝ) (hth : 0 < th)
    (eZ : Z = exp ((-h1) / th) + exp ((-h2) / th) + exp ((-h3) / th))
    (ep1 : p1 = exp ((-h1) / th) / Z) :
    deriv (fun h1 ↦ exp ((-h1) / th) / (exp ((-h1) / th) + exp ((-h2) / th) + exp ((-h3) / th))) h1 = (-(p1 - p1 ^ 2)) / th := by
  subst ep1 eZ
  have hder : HasDerivAt (fun h1 ↦ exp ((-h1) / th) / (exp ((-h1) / th) + exp ((-h2) / th) + exp ((-h3) / th))) _ h1 :=
    ((hasDerivAt_id' _).fun_neg.div_const th).exp.fun_div ((((hasDerivAt_id' _).fun_neg.div_const th).exp.add_const (exp ((-h2) / th))).add_const (exp ((-h3) / th))) (by positivity)
  rw [hder.deriv]
  field_simp
  ring

/-- The derivative of the Boltzmann occupation p1 with respect to the energy h2 of another component is p1·p2/th. -/
theorem deriv_occupation_wrt_other_energy (th h1 h2 h3 Z p1 p2 : ℝ) (hth : 0 < th)
    (eZ : Z = exp ((-h1) / th) + exp ((-h2) / th) + exp ((-h3) / th))
    (ep1 : p1 = exp ((-h1) / th) / Z) (ep2 : p2 = exp ((-h2) / th) / Z) :
    deriv (fun h2 ↦ exp ((-h1) / th) / (exp ((-h1) / th) + exp ((-h2) / th) + exp ((-h3) / th))) h2 = p1 * p2 / th := by
  subst ep2 ep1 eZ
  have hder : HasDerivAt (fun h2 ↦ exp ((-h1) / th) / (exp ((-h1) / th) + exp ((-h2) / th) + exp ((-h3) / th))) _ h2 :=
    (hasDerivAt_const _ (exp ((-h1) / th))).fun_div ((((hasDerivAt_id' _).fun_neg.div_const th).exp.const_add (exp ((-h1) / th))).add_const (exp ((-h3) / th))) (by positivity)
  rw [hder.deriv]
  field_simp
  ring

end StabilityDeterminantAndMeanFieldOccupation
